import Mathlib

/-!
# Fundamental magnetic field of alternating magnet rows

Infinitely long magnet rows of alternating polarity run along z and repeat without end along x, with their faces in one plane. The region in front of them carries no current and has the permeability μ₀. The fundamental harmonic of their static field has the components B_x = bs·sin(π·xs/ds)·exp(−π·ys/ds) and B_y = bs·cos(π·xs/ds)·exp(−π·ys/ds), which are taken as given here. In them, xs is the lateral position along x, measured from the centre of a row whose north pole faces the region, and ys is the distance from the plane of the magnet faces. The length ds is the centre spacing of neighbouring rows, and bs is the amplitude of the fundamental in the plane of the faces. All four quantities are positive.
-/

open Real

namespace FundamentalMagneticFieldOfAlternatingMagnet

/-- The divergence of the fundamental field, ∂B_x/∂x + ∂B_y/∂y, is zero. -/
theorem fundamental_field_divergence_eq_zero (xs ys ds bs : ℝ) (hxs : 0 < xs) (hys : 0 < ys) (hds : 0 < ds) (hbs : 0 < bs) :
    deriv (fun xs ↦ bs * sin (π * xs / ds) * exp ((-π) * ys / ds)) xs + deriv (fun ys ↦ bs * cos (π * xs / ds) * exp ((-π) * ys / ds)) ys = 0 := by
  have hder1 : HasDerivAt (fun xs ↦ bs * sin (π * xs / ds) * exp ((-π) * ys / ds)) _ xs :=
    ((((hasDerivAt_id' _).const_mul π).div_const ds).sin.const_mul bs).mul_const (exp ((-π) * ys / ds))
  have hder2 : HasDerivAt (fun ys ↦ bs * cos (π * xs / ds) * exp ((-π) * ys / ds)) _ ys :=
    (((hasDerivAt_id' _).const_mul (-π)).div_const ds).exp.const_mul (bs * cos (π * xs / ds))
  rw [hder1.deriv, hder2.deriv]
  ring

/-- The z-component of the curl of the fundamental field, ∂B_y/∂x − ∂B_x/∂y, is zero. -/
theorem fundamental_field_curl_z_eq_zero (xs ys ds bs : ℝ) (hxs : 0 < xs) (hys : 0 < ys) (hds : 0 < ds) (hbs : 0 < bs) :
    deriv (fun xs ↦ bs * cos (π * xs / ds) * exp ((-π) * ys / ds)) xs - deriv (fun ys ↦ bs * sin (π * xs / ds) * exp ((-π) * ys / ds)) ys = 0 := by
  have hder1 : HasDerivAt (fun xs ↦ bs * cos (π * xs / ds) * exp ((-π) * ys / ds)) _ xs :=
    ((((hasDerivAt_id' _).const_mul π).div_const ds).cos.const_mul bs).mul_const (exp ((-π) * ys / ds))
  have hder2 : HasDerivAt (fun ys ↦ bs * sin (π * xs / ds) * exp ((-π) * ys / ds)) _ ys :=
    (((hasDerivAt_id' _).const_mul (-π)).div_const ds).exp.const_mul (bs * sin (π * xs / ds))
  rw [hder1.deriv, hder2.deriv]
  ring

end FundamentalMagneticFieldOfAlternatingMagnet
